import Mathlib

/-!
# Zero-bias resistance–area product of a photodiode and the temperature slope of its detectivity

A photodiode at zero bias is limited by the thermal noise of its resistance. Its dark current density at voltage V is assumed to follow the ideal law Js·(exp(qs·V/(ks·Ts)) − 1), where qs is the elementary charge, ks Boltzmann's constant, Ts the temperature and Js the saturation current density. Without leakage, the specific detectivity D* is then proportional to 1/√Js.

For hole diffusion in a thick, non-degenerate, fully ionised n-type absorber in low injection, Js is proportional to Ts³·exp(−Es/(ks·Ts)), where Es is the band gap. The band gap, hole diffusion coefficient, hole lifetime and quantum efficiency are taken as independent of temperature.

An ohmic leakage path across the diode adds the current density V/Rs, where Rs is the path's resistance–area product (its resistance times the diode area). The quantities qs, ks, Ts, Js, Es and Rs are positive.
-/

open Real

namespace ZeroBiasResistanceAreaProductOf

/-- For the ideal diode law, the zero-bias resistance–area product, the reciprocal of the nonzero slope of current density against voltage at V = 0, equals ks·Ts/(qs·Js). -/
theorem ideal_diode_zero_bias_resistance_area_product (qs ks Ts Js : ℝ) (hqs : 0 < qs) (hks : 0 < ks) (hTs : 0 < Ts) (hJs : 0 < Js)
    (hne : deriv (fun V ↦ Js * (exp (qs * V / (ks * Ts)) - 1)) 0 ≠ 0) :
    1 / deriv (fun V ↦ Js * (exp (qs * V / (ks * Ts)) - 1)) 0 = ks * Ts / (qs * Js) := by
  have hder : HasDerivAt (fun V ↦ Js * (exp (qs * V / (ks * Ts)) - 1)) _ 0 :=
    ((((hasDerivAt_id' _).const_mul qs).div_const (ks * Ts)).exp.sub_const 1).const_mul Js
  rw [hder.deriv]
  simp
  ring

/-- Half the logarithm of Ts³·exp(−Es/(ks·Ts)), the temperature-dependent factor of the saturation current density, has the derivative (3 + Es/(ks·Ts))/(2·Ts) with respect to temperature. Under the premises, this is the relative gain in D* per kelvin of cooling. -/
theorem temperature_slope_of_half_log_saturation_factor (ks Ts Es : ℝ) (hks : 0 < ks) (hTs : 0 < Ts) (hEs : 0 < Es) :
    deriv (fun Ts ↦ log (Ts ^ 3 * exp ((-Es) / (ks * Ts))) / 2) Ts = (3 + Es / (ks * Ts)) / (2 * Ts) := by
  have hder : HasDerivAt (fun Ts ↦ log (Ts ^ 3 * exp ((-Es) / (ks * Ts))) / 2) _ Ts :=
    ((((hasDerivAt_id' _).fun_pow 3).fun_mul ((hasDerivAt_const _ (-Es)).fun_div ((hasDerivAt_id' _).const_mul ks) (by positivity)).exp).log (by positivity)).div_const 2
  rw [hder.deriv]
  field_simp
  ring

/-- For an ideal diode with an ohmic leakage path across it, the slope of the total current density against voltage at V = 0 is the sum of the diode's conductance per area, qs·Js/(ks·Ts), and that of the leakage path, 1/Rs. -/
theorem zero_bias_conductances_of_diode_and_leakage_add (qs ks Ts Js Rs : ℝ) (hqs : 0 < qs) (hks : 0 < ks) (hTs : 0 < Ts) (hJs : 0 < Js)
    (hRs : 0 < Rs) :
    deriv (fun V ↦ Js * (exp (qs * V / (ks * Ts)) - 1) + V / Rs) 0 = qs * Js / (ks * Ts) + 1 / Rs := by
  have hder : HasDerivAt (fun V ↦ Js * (exp (qs * V / (ks * Ts)) - 1) + V / Rs) _ 0 :=
    (((((hasDerivAt_id' _).const_mul qs).div_const (ks * Ts)).exp.sub_const 1).const_mul Js).fun_add ((hasDerivAt_id' _).div_const Rs)
  rw [hder.deriv]
  simp
  ring

end ZeroBiasResistanceAreaProductOf
